import Mathlib

/-!
# Surface optical phonons of a polar sphere: squared frequency and its derivatives

A polar sphere lies in an unbounded medium of constant relative permittivity m. The fields are electrostatic, and the sharp boundary carries no free charge. The sphere has the undamped permittivity ε(ω) = p (u² − ω²)/(t² − ω²), where p is its high-frequency permittivity, t the transverse and u the longitudinal optical phonon frequency, with u > t. Its static permittivity is s = p u²/t². The surface phonon of multipole order l = 1, 2, 3, … obeys ε(ω) = −g with g = m (l + 1)/l. Here g is written gs or q, and w2 is the squared frequency ω² of this surface phonon.
-/

open Real

namespace SurfaceOpticalPhononsOfAPolar

/-- The mean of the squared longitudinal and transverse frequencies, weighted by p and g, equals t² (l s + (l + 1) m)/(l p + (l + 1) m), with the static permittivity s written out as p u²/t². -/
theorem surface_phonon_sq_freq_eq_static_permittivity_form (l m p t u gs w2 : ℝ) (hl : 0 < l) (hm : 0 < m) (hp : 0 < p) (ht : 0 < t) (hu : 0 < u)
    (egs : gs = m * (l + 1) / l) (ew2 : w2 = (p * u ^ 2 + gs * t ^ 2) / (p + gs)) :
    w2 = t ^ 2 * (l * p * u ^ 2 / t ^ 2 + (l + 1) * m) / (l * p + (l + 1) * m) := by
  subst ew2 egs
  field_simp

/-- The derivative of the squared surface phonon frequency with respect to g, at fixed p, t and u, is −p (u² − t²)/(p + g)². -/
theorem deriv_surface_phonon_sq_freq_wrt_g (p q t u : ℝ) (hp : 0 < p) (hq : 0 < q) (ht : 0 < t) (hu : 0 < u) :
    deriv (fun q ↦ (p * u ^ 2 + q * t ^ 2) / (p + q)) q = (-p) * (u ^ 2 - t ^ 2) / (p + q) ^ 2 := by
  have hder : HasDerivAt (fun q ↦ (p * u ^ 2 + q * t ^ 2) / (p + q)) _ q :=
    (((hasDerivAt_id' _).mul_const (t ^ 2)).const_add (p * u ^ 2)).fun_div ((hasDerivAt_id' _).const_add p) (by positivity)
  rw [hder.deriv]
  ring

/-- The derivative of the squared surface phonon frequency with respect to the high-frequency permittivity p, with g, the transverse frequency t and the static permittivity s held fixed, is −t² (s + g)/(p + g)². -/
theorem deriv_surface_phonon_sq_freq_wrt_high_freq_permittivity_fixed_static (p q t s : ℝ) (hp : 0 < p) (hq : 0 < q) (ht : 0 < t) (hs : 0 < s) :
    deriv (fun p ↦ t ^ 2 * (s + q) / (p + q)) p = (-t ^ 2) * (s + q) / (p + q) ^ 2 := by
  have hder : HasDerivAt (fun p ↦ t ^ 2 * (s + q) / (p + q)) _ p :=
    (hasDerivAt_const _ (t ^ 2 * (s + q))).fun_div ((hasDerivAt_id' _).add_const q) (by positivity)
  rw [hder.deriv]
  ring

end SurfaceOpticalPhononsOfAPolar
